import Mathlib

/-!
# Hamiltonian form of the density and flux equations in a slab plasma

A quasineutral slab plasma has density n(x) and ion drift speed u(x), with x measured from the midplane, where n = n₀ and u = 0. Ionization has a uniform frequency ν per electron, without volume recombination. The electrons are in Boltzmann equilibrium at uniform temperature, and the ion mobility is inversely proportional to u. Ion pressure and inertia are neglected. The drift law is then u² = −a (dn/dx)/n with a constant a > 0.

In the theorems, q = (n/n₀)² is the squared relative density and g = nu/(n₀(aν)^(1/3)) is the scaled ion flux. With the scaled position ξ = x(ν²/a)^(1/3), continuity and the drift law read dg/dξ = √q and dq/dξ = −2g². The Hamiltonian is H = 2((√q)³ + g³)/3.
-/

open Real

namespace HamiltonianFormOfTheDensityAnd

/-- For positive q and g, the partial derivative of the Hamiltonian with respect to the squared relative density q, at fixed scaled flux g, is the relative density √q. -/
theorem deriv_hamiltonian_wrt_squared_density (g q : ℝ) (hg : 0 < g) (hq : 0 < q) :
    deriv (fun q ↦ 2 * ((√q) ^ 3 + g ^ 3) / 3) q = √q := by
  have hder : HasDerivAt (fun q ↦ 2 * ((√q) ^ 3 + g ^ 3) / 3) _ q :=
    (((((hasDerivAt_id' _).sqrt (by positivity)).fun_pow 3).add_const (g ^ 3)).const_mul 2).div_const 3
  rw [hder.deriv]
  field_simp
  ring

/-- For positive q and g, the negative partial derivative of the Hamiltonian with respect to the scaled flux g, at fixed squared relative density q, is −2g². -/
theorem neg_deriv_hamiltonian_wrt_flux (g q : ℝ) (hg : 0 < g) (hq : 0 < q) :
    -deriv (fun g ↦ 2 * ((√q) ^ 3 + g ^ 3) / 3) g = (-2) * g ^ 2 := by
  have hder : HasDerivAt (fun g ↦ 2 * ((√q) ^ 3 + g ^ 3) / 3) _ g :=
    ((((hasDerivAt_id' _).fun_pow 3).const_add ((√q) ^ 3)).const_mul 2).div_const 3
  rw [hder.deriv]
  ring

end HamiltonianFormOfTheDensityAnd
